import Mathlib

/-!
# Redeposition of sputtered glass between two facing facets: projections onto the facet normals

Glass sputtered from the film on one gate can fly straight across the gap and land on the neighbouring gate. The gates are long and parallel, and their films are mirror images, each with a plane corner facet above a vertical wall. Here t is the facets' inclination to the horizontal, and a is the width of the opening between the walls. The distances x and u run up the receiving and emitting facets from their lower edges. All four are positive.

In cross-section, the receiving point is (−x cos t, x sin t), with outward unit normal (sin t, cos t). The emitting point is (a + u cos t, u sin t), with outward unit normal (−sin t, cos t). Projecting the line joining them onto each normal gives their separation times the cosine that enters the cosine law for redeposition.
-/

open Real

namespace RedepositionOfSputteredGlassBetweenTwo

/-- The vector from the receiving point to the emitting point has the component (a + 2u cos t) sin t along the receiving facet's normal. -/
theorem separation_projected_on_receiving_normal (t x u a : ℝ) (ht : 0 < t) (hx : 0 < x) (hu : 0 < u) (ha : 0 < a) :
    sin t * (a + (x + u) * cos t) + cos t * (u - x) * sin t = (a + 2 * u * cos t) * sin t := by
  ring

/-- The vector from the emitting point to the receiving point has the component (a + 2x cos t) sin t along the emitting facet's normal. -/
theorem separation_projected_on_emitting_normal (t x u a : ℝ) (ht : 0 < t) (hx : 0 < x) (hu : 0 < u) (ha : 0 < a) :
    sin t * (a + (x + u) * cos t) - cos t * (u - x) * sin t = (a + 2 * x * cos t) * sin t := by
  ring

end RedepositionOfSputteredGlassBetweenTwo
